import Mathlib

/-!
# Tunnel magnetoresistance with localised spins in the barrier

Electrons tunnel between two magnetic electrodes, either directly with a spin-independent amplitude or with isotropic exchange coupling to unpolarised localised spins in the barrier. The states of each localised spin have equal energies and stay equally occupied, and tunnelling follows Fermi's golden rule.

p is the product of the two electrodes' spin polarisations at the Fermi energy, and r is the ratio of exchange-assisted to direct conductance for unpolarised electrodes. GPs and GAs are the conductances for parallel and antiparallel magnetisations, in units of the direct conductance for unpolarised electrodes. kap = (1 − r/3)/(1 + r) is the factor that multiplies p in Julliere's formula when the localised spins are present. tau and taualt are the magnetoresistance, the antiparallel minus the parallel resistance, divided by the parallel resistance for tau and by the antiparallel resistance for taualt.
-/

open Real

namespace TunnelMagnetoresistanceWithLocalisedSpinsIn

/-- If a share (2r/3)/(1 + r) of the tunnelling weight flips the spin, then one minus twice this share equals the factor kap. -/
theorem polarisation_factor_eq_one_sub_twice_spin_flip_share (r kap : ℝ) (hr : 0 < r) (ekap : kap = (1 - r / 3) / (1 + r)) :
    1 - 2 * (2 * r / 3) / (1 + r) = kap := by
  subst ekap
  field_simp
  ring

/-- For the given parallel and antiparallel conductances, the resistance difference divided by the parallel resistance is 2·kap·p/(1 − kap·p). This is Julliere's formula with kap·p in place of p. -/
theorem magnetoresistance_relative_to_parallel_resistance (p r GAs GPs kap tau : ℝ) (hr : 0 < r) (hne : 1 - kap * p ≠ 0) (hne1 : 1 / GPs ≠ 0)
    (hne2 : GAs ≠ 0) (hne3 : GPs ≠ 0) (eGAs : GAs = 1 + r - (1 - r / 3) * p)
    (eGPs : GPs = 1 + r + (1 - r / 3) * p) (ekap : kap = (1 - r / 3) / (1 + r))
    (etau : tau = 2 * kap * p / (1 - kap * p)) :
    (1 / GAs - 1 / GPs) / (1 / GPs) = tau := by
  subst etau ekap eGPs eGAs
  grind

/-- For the same conductances, the resistance difference divided by the antiparallel resistance is 2·kap·p/(1 + kap·p). -/
theorem magnetoresistance_relative_to_antiparallel_resistance (p r GAs GPs kap taualt : ℝ) (hr : 0 < r) (hne : 1 + kap * p ≠ 0) (hne1 : 1 / GAs ≠ 0)
    (hne2 : GAs ≠ 0) (hne3 : GPs ≠ 0) (eGAs : GAs = 1 + r - (1 - r / 3) * p)
    (eGPs : GPs = 1 + r + (1 - r / 3) * p) (ekap : kap = (1 - r / 3) / (1 + r))
    (etaualt : taualt = 2 * kap * p / (1 + kap * p)) :
    (1 / GAs - 1 / GPs) / (1 / GAs) = taualt := by
  subst etaualt ekap eGPs eGAs
  grind

end TunnelMagnetoresistanceWithLocalisedSpinsIn
